import Mathlib

/-!
# Anodic oxide growth on silicon at constant voltage

A silicon surface is anodised with a constant voltage across its oxide, a planar film of thickness X without space charge. The total current density follows the high-field law J = Js·exp(B/X). Here Js is the constant prefactor of this law, and B is the voltage across the oxide times the coefficient β that multiplies the field in the exponent exp(βE). A constant fraction of the current forms oxide, and none dissolves, so the film thickens at the rate A·J, where A is the constant growth rate per unit of total current density. The growth is stopped when the current density has fallen to a chosen value w, at which the high-field law gives the thickness B/ln(w/Js).
-/

open Real

namespace AnodicOxideGrowthOnSiliconAt

/-- The derivative of the reciprocal current density 1/J with respect to the oxide thickness X, multiplied by the growth rate A·J, equals A·B/X². -/
theorem reciprocal_current_rate_at_constant_voltage (X B A Js : ℝ) (hX : 0 < X) (hB : 0 < B) (hA : 0 < A) (hJs : 0 < Js) :
    deriv (fun X ↦ 1 / (Js * exp (B / X))) X * A * Js * exp (B / X) = A * B / X ^ 2 := by
  have hder : HasDerivAt (fun X ↦ 1 / (Js * exp (B / X))) _ X :=
    (hasDerivAt_const _ 1).fun_div (((hasDerivAt_const _ B).fun_div (hasDerivAt_id' _) (by positivity)).exp.const_mul Js) (by positivity)
  rw [hder.deriv]
  field_simp
  ring

/-- The relative change of the final oxide thickness B/ln(w/Js) per relative change of the end current density w, taken as a derivative at fixed B and Js, is −1/ln(w/Js). -/
theorem relative_sensitivity_of_final_thickness_to_end_current (B Js w : ℝ) (hB : 0 < B) (hJs : 0 < Js) (hw : 0 < w) (hne : B / log (w / Js) ≠ 0)
    (hne1 : log (w / Js) ≠ 0) :
    deriv (fun w ↦ B / log (w / Js)) w * w / (B / log (w / Js)) = (-1) / log (w / Js) := by
  have hder : HasDerivAt (fun w ↦ B / log (w / Js)) _ w :=
    (hasDerivAt_const _ B).fun_div (((hasDerivAt_id' _).div_const Js).log (by positivity)) hne1
  rw [hder.deriv]
  field_simp
  ring

end AnodicOxideGrowthOnSiliconAt
